import Mathlib

/-!
# Access resistance of a virtual gate in a high-electron-mobility transistor

Electrons trapped on the barrier surface of a high-electron-mobility transistor deplete the two-dimensional electron gas at depth dd, whose density of states g (per area and energy) and mobility m are constant. Passivation, barrier and buffer are linear dielectrics with absolute permittivities ep, eb, eg; q is the elementary charge. For wavenumber magnitude ka, Ch = cosh(ka·dd) and Sh = sinh(ka·dd). Per unit Fourier amplitude of trapped electron density, the channel density changes by −G, and the potential by p0 at the surface and pd at the channel; pratio = p0/pd.

A uniformly charged strip has length L along the channel and width w; n0 is the channel's sheet density before trapping, and et·n0 the trapped density. For a long strip with et < 1, the added resistance is taken as R·et/(1 − et), where R = L/(q·m·w·n0) is that stretch's original resistance.
-/

open Real

namespace AccessResistanceOfAVirtualGate

/-- For ka > 0, the given expressions for the response G and the potentials pd and p0 satisfy Gauss's law at the channel: the jump in electric displacement equals the induced sheet charge q·G, both per unit amplitude of trapped density. -/
theorem depletion_response_satisfies_gauss_law_at_channel (ka dd eb ep eg q g Ch Sh G pd pratio p0 : ℝ) (hka : 0 < ka) (hdd : 0 < dd)
    (heb : 0 < eb) (hep : 0 < ep) (heg : 0 < eg) (hq : 0 < q) (hg : 0 < g)
    (eCh : Ch = cosh (ka * dd)) (eSh : Sh = sinh (ka * dd))
    (eG : G = 1 / ((Ch + ep * Sh / eb) * (1 + eg * ka / (q ^ 2 * g)) + ka * (eb * Sh + ep * Ch) / (q ^ 2 * g)))
    (epd : pd = (-G) / (q * g))
    (epratio : pratio = Ch + Sh * (eg * ka + q ^ 2 * g) / (eb * ka)) (ep0 : p0 = pd * pratio) :
    eg * ka * pd + eb * ka * (Ch * pd - p0) / Sh = q * G := by
  subst ep0 epratio epd eG eSh eCh
  field_simp
  ring

/-- The long-strip added resistance R·et/(1 − et) equals L·n_t/(q·m·w·n0·(n0 − n_t)), where n_t = et·n0 is the trapped density. -/
theorem long_strip_resistance_in_terms_of_densities (q L m w n0 et : ℝ) (hq : 0 < q) (hL : 0 < L) (hm : 0 < m) (hw : 0 < w) (hn0 : 0 < n0)
    (het : 0 < et) (hne : 1 - et ≠ 0) (hne1 : q * m * w * n0 * (n0 - et * n0) ≠ 0) :
    L / (q * m * w * n0) * et / (1 - et) = L * et * n0 / (q * m * w * n0 * (n0 - et * n0)) := by
  field_simp

/-- The first-order term in et of the long-strip added resistance, expanded about et = 0, equals N_t/(q·m·w²·n0²), where N_t = et·n0·L·w is the number of trapped electrons. -/
theorem first_order_resistance_in_terms_of_trapped_electron_number (q L m w n0 et : ℝ) (hq : 0 < q) (hL : 0 < L) (hm : 0 < m) (hw : 0 < w) (hn0 : 0 < n0)
    (het : 0 < et) :
    et * deriv (fun et ↦ L / (q * m * w * n0) * et / (1 - et)) 0 = et * n0 * L * w / (q * m * w ^ 2 * n0 ^ 2) := by
  have hder : HasDerivAt (fun et ↦ L / (q * m * w * n0) * et / (1 - et)) _ 0 :=
    ((hasDerivAt_id' _).const_mul (L / (q * m * w * n0))).fun_div ((hasDerivAt_id' _).const_sub 1) (by positivity)
  rw [hder.deriv]
  field_simp
  ring

/-- With r = et/(1 − et), the ratio of the long-strip added resistance to R, the trapped fraction et equals r/(r + 1). -/
theorem trapped_fraction_from_resistance_ratio (et : ℝ) (het : 0 < et) (hne : et / (1 - et) + 1 ≠ 0) (hne1 : 1 - et ≠ 0) :
    et / (1 - et) / (et / (1 - et) + 1) = et := by
  field_simp
  ring

end AccessResistanceOfAVirtualGate
